import Mathlib

/-!
# Transmission of a film that shades its own growth

A film grows on the exit face of a lens. Light enters it from the lens and drives growth at its outer surface. Intensity falls exponentially with depth, with absorption coefficient b (base e). The thickness grows at g times the intensity at the outer surface. Both b and g are constant, nothing removes the film, and reflection and scattering are neglected. A film grown from zero thickness then has the transmission 1/(1 + b·g·E), where E is the dose, the energy per area that has entered it.

In transmission_after_two_doses, p and q are the first and the second dose. In log_transmission_deriv_wrt_log_q, q is the pure number b·g·E. In stack_transmission_deriv_wrt_dose, w is the transmission of an absorbing layer present before growth, and q is the dose that has entered this layer from the lens since growth began.
-/

open Real

namespace TransmissionOfAFilmThatShades

/-- The film's transmission after the doses p and q together is the transmission after p alone times that of a new film which receives the dose q reduced by the first film's transmission. -/
theorem transmission_after_two_doses (b g p q : ℝ) (hb : 0 < b) (hg : 0 < g) (hp : 0 < p) (hq : 0 < q) :
    1 / (1 + b * g * (p + q)) = 1 / (1 + b * g * p) / (1 + b * g * q / (1 + b * g * p)) := by
  field_simp
  ring

/-- The derivative of the logarithm of the film's transmission with respect to the logarithm of q, written as q times the derivative with respect to q, equals minus the difference between 1 and the transmission. -/
theorem log_transmission_deriv_wrt_log_q (q : ℝ) (hq : 0 < q) :
    q * deriv (fun q ↦ -log (1 + q)) q = -(1 - 1 / (1 + q)) := by
  have hder : HasDerivAt (fun q ↦ -log (1 + q)) _ q :=
    (((hasDerivAt_id' _).const_add 1).log (by positivity)).fun_neg
  rw [hder.deriv]
  field_simp
  ring

/-- The derivative of the transmission of the initial layer and the grown film together with respect to the dose q is −b·g times the square of that transmission. -/
theorem stack_transmission_deriv_wrt_dose (b g q w : ℝ) (hb : 0 < b) (hg : 0 < g) (hq : 0 < q) (hw : 0 < w) :
    deriv (fun q ↦ w / (1 + b * g * w * q)) q = (-b) * g * (w / (1 + b * g * w * q)) ^ 2 := by
  have hder : HasDerivAt (fun q ↦ w / (1 + b * g * w * q)) _ q :=
    (hasDerivAt_const _ w).fun_div (((hasDerivAt_id' _).const_mul (b * g * w)).const_add 1) (by positivity)
  rw [hder.deriv]
  field_simp
  ring

end TransmissionOfAFilmThatShades
